import Mathlib

/-!
# Bending of a bowed wafer under its own weight at an arrested bonding front

A bowed flexible wafer lies on a rigid flat one and is bonded to it up to a straight front at rest. The open part is a thin linear plate with small slopes, loaded only by its weight. It starts at the front with zero lift and zero slope, and its far edge is free of moment and shear force. L is the length from the front to the free edge, K the curvature of the wafer's free shape (opening away from the front), D the bending stiffness per unit width, and w the weight per area. The curvature just ahead of the front is then K − wL²/(2D).

For the stiffness of the wafer material, A11, A13 and A33 are the elastic constants C11, C13 and C33, with axis 3 along the wafer normal. e1 is the strain along the bending direction. The strain along the front and the stress along the normal are zero, so the normal strain is −A13·e1/A33.
-/

open Real

namespace BendingOfABowedWaferUnder

/-- Half the bending stiffness times the squared curvature just ahead of the front equals the bending energy per area of the flat, bonded wafer minus the weight per area times the lift of the free edge. -/
theorem front_curvature_term_eq_flat_bending_energy_sub_weight_mul_edge_lift (L K D w : ℝ) (hL : 0 < L) (hK : 0 < K) (hD : 0 < D) (hw : 0 < w) :
    D * (K - w * L ^ 2 / (2 * D)) ^ 2 / 2 = D * K ^ 2 / 2 - w * (K * L ^ 2 / 2 - w * L ^ 2 * (6 * L ^ 2 - 4 * L * L + L ^ 2) / (24 * D)) := by
  field_simp
  ring

/-- With the normal strain −A13·e1/A33, the elastic energy per volume equals half the effective modulus A11 − A13²/A33 times the square of the strain e1. -/
theorem strain_energy_with_stress_free_normal_eq_effective_modulus_form (A11 A13 A33 e1 : ℝ) (hA11 : 0 < A11) (hA13 : 0 < A13) (hA33 : 0 < A33) (he1 : 0 < e1) :
    A11 * e1 ^ 2 / 2 + A13 * e1 * ((-A13) * e1 / A33) + A33 * ((-A13) * e1 / A33) ^ 2 / 2 = (A11 - A13 ^ 2 / A33) * e1 ^ 2 / 2 := by
  field_simp
  ring

end BendingOfABowedWaferUnder
